import Mathlib

/-!
# Root strain and resonance frequency of a piezoresistive cantilever accelerometer

A massless, linearly elastic Euler–Bernoulli cantilever of length L1, thickness h1, width b1 and Young modulus Y1 is rigidly clamped to a frame and carries a point mass m1 at its tip. The frame has constant acceleration a1 along the thickness. The following expressions are taken as given. For tip deflection u1, the small deflection at distance x from the clamp (the root) is u1·x²(3·L1 − x)/(2·L1³), and the root surface strain has magnitude 3·h1·u1/(2·L1²). The undamped angular resonance frequency ω₀ obeys ω₀² = Y1·b1·h1³/(4·m1·L1³), and the static root surface strain is ε_r = 3·h1·a1/(2·L1²·ω₀²).

A piezoresistor under uniaxial stress has modulus Y1, axial strain ee, Poisson ratios n1 and n2 along width and thickness, and longitudinal piezoresistive coefficient pl, so its resistivity changes by the fraction pl·Y1·ee. All parameters are taken positive, and log is the natural logarithm.
-/

open Real

namespace RootStrainAndResonanceFrequencyOf

/-- The slope of the deflection curve at the tip equals the magnitude of the root surface strain, 3·h1·u1/(2·L1²), times the ratio of length to thickness L1/h1. -/
theorem tip_slope_eq_root_strain_mul_length_div_thickness (L1 h1 u1 : ℝ) (hL1 : 0 < L1) (hh1 : 0 < h1) (hu1 : 0 < u1) :
    deriv (fun x ↦ u1 * x ^ 2 * (3 * L1 - x) / (2 * L1 ^ 3)) L1 = 3 * h1 * u1 / (2 * L1 ^ 2) * L1 / h1 := by
  have hder : HasDerivAt (fun x ↦ u1 * x ^ 2 * (3 * L1 - x) / (2 * L1 ^ 3)) _ L1 :=
    ((((hasDerivAt_id' _).fun_pow 2).const_mul u1).fun_mul ((hasDerivAt_id' _).const_sub (3 * L1))).div_const (2 * L1 ^ 3)
  rw [hder.deriv]
  field_simp
  ring

/-- The resistance relative to its unloaded value is written as the resistivity factor 1 + pl·Y1·ee times the length factor 1 + ee, divided by the area factor (1 − n1·ee)(1 − n2·ee). Its derivative with respect to the strain at zero strain, the gauge factor, is 1 + n1 + n2 + pl·Y1. -/
theorem gauge_factor_from_poisson_ratios_and_piezoresistance (Y1 n1 n2 pl : ℝ) (hY1 : 0 < Y1) (hn1 : 0 < n1) (hn2 : 0 < n2) (hpl : 0 < pl)
    (hne : (1 - n1 * 0) * (1 - n2 * 0) ≠ 0) :
    deriv (fun ee ↦ (1 + pl * Y1 * ee) * (1 + ee) / ((1 - n1 * ee) * (1 - n2 * ee))) 0 = 1 + n1 + n2 + pl * Y1 := by
  have hder : HasDerivAt (fun ee ↦ (1 + pl * Y1 * ee) * (1 + ee) / ((1 - n1 * ee) * (1 - n2 * ee))) _ 0 :=
    ((((hasDerivAt_id' _).const_mul (pl * Y1)).const_add 1).fun_mul ((hasDerivAt_id' _).const_add 1)).fun_div ((((hasDerivAt_id' _).const_mul n1).const_sub 1).fun_mul (((hasDerivAt_id' _).const_mul n2).const_sub 1)) (by positivity)
  rw [hder.deriv]
  ring

/-- Substituting ω₀² = Y1·b1·h1³/(4·m1·L1³) into the root strain 3·h1·a1/(2·L1²·ω₀²) gives 6·m1·a1·L1/(Y1·b1·h1²). -/
theorem root_strain_in_terms_of_mass_and_beam_parameters (L1 h1 b1 Y1 m1 a1 : ℝ) (hL1 : 0 < L1) (hh1 : 0 < h1) (hb1 : 0 < b1) (hY1 : 0 < Y1)
    (hm1 : 0 < m1) (ha1 : 0 < a1) :
    3 * h1 * a1 / (2 * L1 ^ 2 * (Y1 * b1 * h1 ^ 3 / (4 * m1 * L1 ^ 3))) = 6 * m1 * a1 * L1 / (Y1 * b1 * h1 ^ 2) := by
  field_simp
  ring

/-- When only the tip mass m1 is varied, the derivative of log ε_r divided by the derivative of log ω₀ (assumed nonzero) is −2. -/
theorem strain_frequency_exponent_varying_mass (L1 h1 b1 Y1 m1 a1 : ℝ) (hL1 : 0 < L1) (hh1 : 0 < h1) (hb1 : 0 < b1) (hY1 : 0 < Y1)
    (hm1 : 0 < m1) (ha1 : 0 < a1)
    (hne : deriv (fun m1 ↦ log (Y1 * b1 * h1 ^ 3 / (4 * m1 * L1 ^ 3)) / 2) m1 ≠ 0) :
    deriv (fun m1 ↦ log (6 * m1 * a1 * L1 / (Y1 * b1 * h1 ^ 2))) m1 / deriv (fun m1 ↦ log (Y1 * b1 * h1 ^ 3 / (4 * m1 * L1 ^ 3)) / 2) m1 = -2 := by
  have hder1 : HasDerivAt (fun m1 ↦ log (6 * m1 * a1 * L1 / (Y1 * b1 * h1 ^ 2))) _ m1 :=
    (((((hasDerivAt_id' _).const_mul 6).mul_const a1).mul_const L1).div_const (Y1 * b1 * h1 ^ 2)).log (by positivity)
  have hder2 : HasDerivAt (fun m1 ↦ log (Y1 * b1 * h1 ^ 3 / (4 * m1 * L1 ^ 3)) / 2) _ m1 :=
    (((hasDerivAt_const _ (Y1 * b1 * h1 ^ 3)).fun_div (((hasDerivAt_id' _).const_mul 4).mul_const (L1 ^ 3)) (by positivity)).log (by positivity)).div_const 2
  rw [hder1.deriv, hder2.deriv]
  field_simp
  ring

/-- When only the width b1 is varied, the derivative of log ε_r divided by the derivative of log ω₀ (assumed nonzero) is −2. -/
theorem strain_frequency_exponent_varying_width (L1 h1 b1 Y1 m1 a1 : ℝ) (hL1 : 0 < L1) (hh1 : 0 < h1) (hb1 : 0 < b1) (hY1 : 0 < Y1)
    (hm1 : 0 < m1) (ha1 : 0 < a1)
    (hne : deriv (fun b1 ↦ log (Y1 * b1 * h1 ^ 3 / (4 * m1 * L1 ^ 3)) / 2) b1 ≠ 0) :
    deriv (fun b1 ↦ log (6 * m1 * a1 * L1 / (Y1 * b1 * h1 ^ 2))) b1 / deriv (fun b1 ↦ log (Y1 * b1 * h1 ^ 3 / (4 * m1 * L1 ^ 3)) / 2) b1 = -2 := by
  have hder1 : HasDerivAt (fun b1 ↦ log (6 * m1 * a1 * L1 / (Y1 * b1 * h1 ^ 2))) _ b1 :=
    ((hasDerivAt_const _ (6 * m1 * a1 * L1)).fun_div (((hasDerivAt_id' _).const_mul Y1).mul_const (h1 ^ 2)) (by positivity)).log (by positivity)
  have hder2 : HasDerivAt (fun b1 ↦ log (Y1 * b1 * h1 ^ 3 / (4 * m1 * L1 ^ 3)) / 2) _ b1 :=
    (((((hasDerivAt_id' _).const_mul Y1).mul_const (h1 ^ 3)).div_const (4 * m1 * L1 ^ 3)).log (by positivity)).div_const 2
  rw [hder1.deriv, hder2.deriv]
  field_simp
  ring

/-- When only the Young modulus Y1 is varied, the derivative of log ε_r divided by the derivative of log ω₀ (assumed nonzero) is −2. -/
theorem strain_frequency_exponent_varying_modulus (L1 h1 b1 Y1 m1 a1 : ℝ) (hL1 : 0 < L1) (hh1 : 0 < h1) (hb1 : 0 < b1) (hY1 : 0 < Y1)
    (hm1 : 0 < m1) (ha1 : 0 < a1)
    (hne : deriv (fun Y1 ↦ log (Y1 * b1 * h1 ^ 3 / (4 * m1 * L1 ^ 3)) / 2) Y1 ≠ 0) :
    deriv (fun Y1 ↦ log (6 * m1 * a1 * L1 / (Y1 * b1 * h1 ^ 2))) Y1 / deriv (fun Y1 ↦ log (Y1 * b1 * h1 ^ 3 / (4 * m1 * L1 ^ 3)) / 2) Y1 = -2 := by
  have hder1 : HasDerivAt (fun Y1 ↦ log (6 * m1 * a1 * L1 / (Y1 * b1 * h1 ^ 2))) _ Y1 :=
    ((hasDerivAt_const _ (6 * m1 * a1 * L1)).fun_div (((hasDerivAt_id' _).mul_const b1).mul_const (h1 ^ 2)) (by positivity)).log (by positivity)
  have hder2 : HasDerivAt (fun Y1 ↦ log (Y1 * b1 * h1 ^ 3 / (4 * m1 * L1 ^ 3)) / 2) _ Y1 :=
    (((((hasDerivAt_id' _).mul_const b1).mul_const (h1 ^ 3)).div_const (4 * m1 * L1 ^ 3)).log (by positivity)).div_const 2
  rw [hder1.deriv, hder2.deriv]
  field_simp
  ring

/-- When only the length L1 is varied, the derivative of log ε_r divided by the derivative of log ω₀ (assumed nonzero) is −2/3. -/
theorem strain_frequency_exponent_varying_length (L1 h1 b1 Y1 m1 a1 : ℝ) (hL1 : 0 < L1) (hh1 : 0 < h1) (hb1 : 0 < b1) (hY1 : 0 < Y1)
    (hm1 : 0 < m1) (ha1 : 0 < a1)
    (hne : deriv (fun L1 ↦ log (Y1 * b1 * h1 ^ 3 / (4 * m1 * L1 ^ 3)) / 2) L1 ≠ 0) :
    deriv (fun L1 ↦ log (6 * m1 * a1 * L1 / (Y1 * b1 * h1 ^ 2))) L1 / deriv (fun L1 ↦ log (Y1 * b1 * h1 ^ 3 / (4 * m1 * L1 ^ 3)) / 2) L1 = (-2) / 3 := by
  have hder1 : HasDerivAt (fun L1 ↦ log (6 * m1 * a1 * L1 / (Y1 * b1 * h1 ^ 2))) _ L1 :=
    (((hasDerivAt_id' _).const_mul (6 * m1 * a1)).div_const (Y1 * b1 * h1 ^ 2)).log (by positivity)
  have hder2 : HasDerivAt (fun L1 ↦ log (Y1 * b1 * h1 ^ 3 / (4 * m1 * L1 ^ 3)) / 2) _ L1 :=
    (((hasDerivAt_const _ (Y1 * b1 * h1 ^ 3)).fun_div (((hasDerivAt_id' _).fun_pow 3).const_mul (4 * m1)) (by positivity)).log (by positivity)).div_const 2
  rw [hder1.deriv, hder2.deriv]
  field_simp
  ring

end RootStrainAndResonanceFrequencyOf
